import Mathlib

/-!
# Density of states of a thin film from its gate capacitance

A gate and a thin semiconductor film of thickness tt are separated by an insulator of constant capacitance per area Cs. The film is grounded and stays in equilibrium during a slow gate sweep. Its potential is uniform over the depth and shifts all electron states rigidly, and fixed charges do not change. The elementary charge is q.

In the first theorem, v is the rise of the film potential from a reference state, and the electrons added per volume are modelled as Nd·(q·v + b·(q·v)²), with constants Nd and b. The gate voltage rises by v plus the added gate charge per area divided by Cs. Cm is the derivative of this charge with respect to gate voltage.

In the other theorems, cc is the measured capacitance per area, and gx = cc·Cs/(q²·tt·(Cs − cc)) is the thermally averaged density of states per volume and energy.
-/

open Real

namespace DensityOfStatesOfAThin

/-- For the quadratic model of the added electron density, the reciprocal of the derivative of gate voltage with respect to film potential equals one minus the ratio of the measured capacitance to the insulator capacitance. -/
theorem film_potential_change_per_gate_voltage_change (q tt Cs Nd b v Cm : ℝ) (hq : 0 < q) (htt : 0 < tt) (hCs : 0 < Cs) (hNd : 0 < Nd)
    (hb : 0 < b) (hv : 0 < v)
    (hne : deriv (fun v ↦ v + q * tt * (Nd * (q * v + b * (q * v) ^ 2)) / Cs) v ≠ 0)
    (eCm : Cm = deriv (fun v ↦ q * tt * (Nd * (q * v + b * (q * v) ^ 2))) v / deriv (fun v ↦ v + q * tt * (Nd * (q * v + b * (q * v) ^ 2)) / Cs) v) :
    1 / deriv (fun v ↦ v + q * tt * (Nd * (q * v + b * (q * v) ^ 2)) / Cs) v = 1 - Cm / Cs := by
  subst eCm
  have hder1 : HasDerivAt (fun v ↦ v + q * tt * (Nd * (q * v + b * (q * v) ^ 2)) / Cs) _ v :=
    (hasDerivAt_id' _).fun_add ((((((hasDerivAt_id' _).const_mul q).fun_add ((((hasDerivAt_id' _).const_mul q).fun_pow 2).const_mul b)).const_mul Nd).const_mul (q * tt)).div_const Cs)
  have hder2 : HasDerivAt (fun v ↦ q * tt * (Nd * (q * v + b * (q * v) ^ 2))) _ v :=
    ((((hasDerivAt_id' _).const_mul q).fun_add ((((hasDerivAt_id' _).const_mul q).fun_pow 2).const_mul b)).const_mul Nd).const_mul (q * tt)
  rw [hder1.deriv, hder2.deriv]
  field_simp
  ring

/-- The relative change of the extracted density of states per relative change of the measured capacitance is Cs/(Cs − cc), with the insulator capacitance held fixed. -/
theorem relative_sensitivity_to_measured_capacitance (q tt Cs cc gx : ℝ) (hq : 0 < q) (htt : 0 < tt) (hCs : 0 < Cs) (hcc : 0 < cc)
    (hne : q ^ 2 * tt * (Cs - cc) ≠ 0) (hne1 : gx ≠ 0) (hne2 : Cs - cc ≠ 0)
    (egx : gx = cc * Cs / (q ^ 2 * tt * (Cs - cc))) :
    cc * deriv (fun cc ↦ cc * Cs / (q ^ 2 * tt * (Cs - cc))) cc / gx = Cs / (Cs - cc) := by
  subst egx
  have hder : HasDerivAt (fun cc ↦ cc * Cs / (q ^ 2 * tt * (Cs - cc))) _ cc :=
    ((hasDerivAt_id' _).mul_const Cs).fun_div (((hasDerivAt_id' _).const_sub Cs).const_mul (q ^ 2 * tt)) hne
  rw [hder.deriv]
  field_simp
  ring

/-- The relative change of the extracted density of states per relative change of the insulator capacitance is −cc/(Cs − cc), with the measured capacitance held fixed. -/
theorem relative_sensitivity_to_insulator_capacitance (q tt Cs cc gx : ℝ) (hq : 0 < q) (htt : 0 < tt) (hCs : 0 < Cs) (hcc : 0 < cc)
    (hne : q ^ 2 * tt * (Cs - cc) ≠ 0) (hne1 : gx ≠ 0) (hne2 : Cs - cc ≠ 0)
    (egx : gx = cc * Cs / (q ^ 2 * tt * (Cs - cc))) :
    Cs * deriv (fun Cs ↦ cc * Cs / (q ^ 2 * tt * (Cs - cc))) Cs / gx = (-cc) / (Cs - cc) := by
  subst egx
  have hder : HasDerivAt (fun Cs ↦ cc * Cs / (q ^ 2 * tt * (Cs - cc))) _ Cs :=
    ((hasDerivAt_id' _).const_mul cc).fun_div (((hasDerivAt_id' _).sub_const cc).const_mul (q ^ 2 * tt)) hne
  rw [hder.deriv]
  field_simp
  ring

end DensityOfStatesOfAThin
